import Mathlib

/-!
# Vacant sites after atomic hydrogen cleaning, with and without thermal desorption

Hydrogen atoms at constant flux J clean a chlorinated surface of equivalent sites. They strip chlorine with cross-section q, fill vacant sites with cross-section a and abstract bound hydrogen with cross-section b. After dose D (flux × time), starting from full chlorine coverage and without thermal desorption, xs, hs and vs are the chlorine, hydrogen and vacant fractions.

Thermal H₂ desorption lowers the hydrogen fraction h at the additional rate kh². In derivatives with respect to g, p = a/(a+b) is the steady hydrogen fraction without desorption, g = k/(J(a+b)), and 2p/(1+√(1+4gp)) is the steady fraction with desorption. There t = J(a+b)t_c, where t_c is the time at cleaning temperature causing the same loss as cooling, both without the beam. In the derivative with respect to t, t is time since switch-off, p the hydrogen fraction at switch-off, and g the constant k.
-/

open Real

namespace VacantSitesAfterAtomicHydrogenCleaning

/-- Without thermal desorption and for q ≠ a + b, the closed-form vacant fraction satisfies d(vs)/dD = q·xs + b·hs − a·vs. Stripping and abstraction create vacant sites, and filling removes them. -/
theorem vacant_fraction_satisfies_rate_equation (a b q D vs xs hs : ℝ) (ha : 0 < a) (hb : 0 < b) (hq : 0 < q) (hD : 0 < D)
    (hne : a + b - q ≠ 0)
    (evs : vs = b / (a + b) + (q - b) / (a + b - q) * exp ((-q) * D) - a / (a + b) * q / (a + b - q) * exp ((-(a + b)) * D))
    (exs : xs = exp ((-q) * D)) (ehs : hs = 1 - xs - vs) :
    deriv (fun D ↦ b / (a + b) + (q - b) / (a + b - q) * exp ((-q) * D) - a / (a + b) * q / (a + b - q) * exp ((-(a + b)) * D)) D = q * xs + b * hs - a * vs := by
  subst ehs exs evs
  have hder : HasDerivAt (fun D ↦ b / (a + b) + (q - b) / (a + b - q) * exp ((-q) * D) - a / (a + b) * q / (a + b - q) * exp ((-(a + b)) * D)) _ D :=
    ((((hasDerivAt_id' _).const_mul (-q)).exp.const_mul ((q - b) / (a + b - q))).const_add (b / (a + b))).fun_sub (((hasDerivAt_id' _).const_mul (-(a + b))).exp.const_mul (a / (a + b) * q / (a + b - q)))
  rw [hder.deriv]
  field_simp
  ring

/-- Without thermal desorption and for q ≠ a + b, the hydrogen fraction hs = 1 − xs − vs, built from the closed forms of xs and vs, satisfies d(hs)/dD = a(1 − xs) − (a + b)·hs. -/
theorem hydrogen_fraction_satisfies_rate_equation (a b q D vs xs hs : ℝ) (ha : 0 < a) (hb : 0 < b) (hq : 0 < q) (hD : 0 < D)
    (hne : a + b - q ≠ 0)
    (evs : vs = b / (a + b) + (q - b) / (a + b - q) * exp ((-q) * D) - a / (a + b) * q / (a + b - q) * exp ((-(a + b)) * D))
    (exs : xs = exp ((-q) * D)) (ehs : hs = 1 - xs - vs) :
    deriv (fun D ↦ 1 - exp ((-q) * D) - (b / (a + b) + (q - b) / (a + b - q) * exp ((-q) * D) - a / (a + b) * q / (a + b - q) * exp ((-(a + b)) * D))) D = a * (1 - xs) - (a + b) * hs := by
  subst ehs exs evs
  have hder : HasDerivAt (fun D ↦ 1 - exp ((-q) * D) - (b / (a + b) + (q - b) / (a + b - q) * exp ((-q) * D) - a / (a + b) * q / (a + b - q) * exp ((-(a + b)) * D))) _ D :=
    (((hasDerivAt_id' _).const_mul (-q)).exp.const_sub 1).fun_sub (((((hasDerivAt_id' _).const_mul (-q)).exp.const_mul ((q - b) / (a + b - q))).const_add (b / (a + b))).fun_sub (((hasDerivAt_id' _).const_mul (-(a + b))).exp.const_mul (a / (a + b) * q / (a + b - q))))
  rw [hder.deriv]
  field_simp
  ring

/-- The rise of the steady vacant fraction caused by desorption, p − 2p/(1 + √(1 + 4gp)), has derivative p² with respect to the dimensionless desorption parameter g at g = 0. -/
theorem steady_vacancy_rise_slope_at_zero_desorption (p : ℝ) (hp : 0 < p) (hne : 1 + √(1 + 4 * 0 * p) ≠ 0) :
    deriv (fun g ↦ p - 2 * p / (1 + √(1 + 4 * g * p))) 0 = p ^ 2 := by
  have hder : HasDerivAt (fun g ↦ p - 2 * p / (1 + √(1 + 4 * g * p))) _ 0 :=
    ((hasDerivAt_const _ (2 * p)).fun_div ((((((hasDerivAt_id' _).const_mul 4).mul_const p).const_add 1).sqrt (by positivity)).const_add 1) (by positivity)).const_sub p
  rw [hder.deriv]
  simp
  ring

/-- The hydrogen fraction h = p/(1 + pgt), a time t after the beam is switched off, satisfies the second-order desorption law dh/dt = −gh² with fixed rate constant g. -/
theorem hydrogen_fraction_after_switch_off_satisfies_second_order_decay (p g t : ℝ) (hp : 0 < p) (hg : 0 < g) (ht : 0 < t) :
    deriv (fun t ↦ p / (1 + p * g * t)) t = (-g) * (p / (1 + p * g * t)) ^ 2 := by
  have hder : HasDerivAt (fun t ↦ p / (1 + p * g * t)) _ t :=
    (hasDerivAt_const _ p).fun_div (((hasDerivAt_id' _).const_mul (p * g)).const_add 1) (by positivity)
  rw [hder.deriv]
  field_simp
  ring

/-- The vacant fraction after cooling without the beam, 1 − h/(1 + hgt) with h = 2p/(1 + √(1 + 4gp)), has derivative p²(1 + t) with respect to the dimensionless desorption parameter g at g = 0. The dimensionless effective cooling time t is held fixed. -/
theorem cooled_vacant_fraction_slope_at_zero_desorption (p t : ℝ) (hp : 0 < p) (ht : 0 < t)
    (hne : 1 + 2 * p / (1 + √(1 + 4 * 0 * p)) * 0 * t ≠ 0) (hne1 : 1 + √(1 + 4 * 0 * p) ≠ 0) :
    deriv (fun g ↦ 1 - 2 * p / (1 + √(1 + 4 * g * p)) / (1 + 2 * p / (1 + √(1 + 4 * g * p)) * g * t)) 0 = p ^ 2 * (1 + t) := by
  have hder : HasDerivAt (fun g ↦ 1 - 2 * p / (1 + √(1 + 4 * g * p)) / (1 + 2 * p / (1 + √(1 + 4 * g * p)) * g * t)) _ 0 :=
    (((hasDerivAt_const _ (2 * p)).fun_div ((((((hasDerivAt_id' _).const_mul 4).mul_const p).const_add 1).sqrt (by positivity)).const_add 1) (by positivity)).fun_div (((((hasDerivAt_const _ (2 * p)).fun_div ((((((hasDerivAt_id' _).const_mul 4).mul_const p).const_add 1).sqrt (by positivity)).const_add 1) (by positivity)).fun_mul (hasDerivAt_id' _)).mul_const t).const_add 1) (by positivity)).const_sub 1
  rw [hder.deriv]
  simp
  ring

end VacantSitesAfterAtomicHydrogenCleaning
